import Mathlib

/-!
# Critical diameter and growth speed of a germanium nanowire

A germanium nanowire (diameter d, length Lx, Nn atoms, volume Vs per atom, side-wall free energy ss per area) grows steadily from a germane-fed gold-germanium droplet; the tip's free energy stays constant. The supply's chemical potential exceeds the bulk crystal's by m0 = kt·ln Sg, where kt is Boltzmann's constant times temperature and Sg (also Sx) is the supersaturation, proportional to germane pressure. The critical diameter is 4·Vs·ss/m0; y is a fractional change of m0.

Per cross-sectional area, the droplet, with germanium activity a, gains atoms at rate kl·Sx, crystallises kc·(a−ax) and loses kl·a by other routes; ax is the activity in equilibrium with the wire. The growth speed is then Vs·kl·kc·(Sx−ax)/(kl+kc); fx is a factor multiplying kc.

For a regular n-sided cross-section, th = π/n and w is the inscribed circle's diameter.
-/

open Real

namespace CriticalDiameterAndGrowthSpeedOf

/-- Minus the derivative of the wire's free energy (bulk plus side wall) with respect to its number of atoms, at fixed diameter, is m0 − 4·Vs·ss/d. -/
theorem driving_force_for_lengthening (d Vs ss m0 Nn : ℝ) (hd : 0 < d) (hVs : 0 < Vs) (hss : 0 < ss) (hm0 : 0 < m0)
    (hNn : 0 < Nn) :
    -deriv (fun Nn ↦ (-Nn) * m0 + ss * π * d * (4 * Nn * Vs / (π * d ^ 2))) Nn = m0 - 4 * Vs * ss / d := by
  have hder : HasDerivAt (fun Nn ↦ (-Nn) * m0 + ss * π * d * (4 * Nn * Vs / (π * d ^ 2))) _ Nn :=
    ((hasDerivAt_id' _).fun_neg.mul_const m0).fun_add (((((hasDerivAt_id' _).const_mul 4).mul_const Vs).div_const (π * d ^ 2)).const_mul (ss * π * d))
  rw [hder.deriv]
  field_simp
  ring

/-- When a cylindrical wire lengthens at fixed diameter, its side-wall free energy increases by 4·Vs·ss/d per added atom. -/
theorem wall_cost_per_atom_for_lengthening (d Vs ss Lx : ℝ) (hd : 0 < d) (hVs : 0 < Vs) (hss : 0 < ss) (hLx : 0 < Lx)
    (hne : deriv (fun Lx ↦ π * d ^ 2 * Lx / (4 * Vs)) Lx ≠ 0) :
    deriv (fun Lx ↦ ss * π * d * Lx) Lx / deriv (fun Lx ↦ π * d ^ 2 * Lx / (4 * Vs)) Lx = 4 * Vs * ss / d := by
  have hder1 : HasDerivAt (fun Lx ↦ ss * π * d * Lx) _ Lx :=
    (hasDerivAt_id' _).const_mul (ss * π * d)
  have hder2 : HasDerivAt (fun Lx ↦ π * d ^ 2 * Lx / (4 * Vs)) _ Lx :=
    ((hasDerivAt_id' _).const_mul (π * d ^ 2)).div_const (4 * Vs)
  rw [hder1.deriv, hder2.deriv]
  field_simp

/-- When a cylindrical wire thickens at fixed length, its side-wall free energy increases by 2·Vs·ss/d per added atom. -/
theorem wall_cost_per_atom_for_thickening (d Vs ss Lx : ℝ) (hd : 0 < d) (hVs : 0 < Vs) (hss : 0 < ss) (hLx : 0 < Lx)
    (hne : deriv (fun d ↦ π * d ^ 2 * Lx / (4 * Vs)) d ≠ 0) :
    deriv (fun d ↦ ss * π * d * Lx) d / deriv (fun d ↦ π * d ^ 2 * Lx / (4 * Vs)) d = 2 * Vs * ss / d := by
  have hder1 : HasDerivAt (fun d ↦ ss * π * d * Lx) _ d :=
    ((hasDerivAt_id' _).const_mul (ss * π)).mul_const Lx
  have hder2 : HasDerivAt (fun d ↦ π * d ^ 2 * Lx / (4 * Vs)) _ d :=
    ((((hasDerivAt_id' _).fun_pow 2).const_mul π).mul_const Lx).div_const (4 * Vs)
  rw [hder1.deriv, hder2.deriv]
  field_simp
  ring

/-- For a fractional increase y > 0 of the driving force m0, the fractional change 1/(1 + y) − 1 of the critical diameter equals the first-order term −y plus the remainder y²/(1 + y). -/
theorem critical_diameter_shift_eq_first_order_plus_remainder (y : ℝ) (hy : 0 < y) :
    1 / (1 + y) - 1 = (-y) + y ^ 2 / (1 + y) := by
  field_simp
  ring

/-- At fixed temperature, atomic volume and side-wall energy, the logarithmic derivative of the critical diameter 4·Vs·ss/(kt·ln Sg) with respect to ln Sg is −1/ln Sg, provided ln Sg ≠ 0. -/
theorem log_slope_of_critical_diameter_in_supersaturation (Vs ss kt Sg : ℝ) (hVs : 0 < Vs) (hss : 0 < ss) (hkt : 0 < kt) (hSg : 0 < Sg)
    (hne : kt * log Sg ≠ 0) (hne1 : log Sg ≠ 0) :
    Sg * deriv (fun Sg ↦ log (4 * Vs * ss / (kt * log Sg))) Sg = (-1) / log Sg := by
  have hder : HasDerivAt (fun Sg ↦ log (4 * Vs * ss / (kt * log Sg))) _ Sg :=
    ((hasDerivAt_const _ (4 * Vs * ss)).fun_div (((hasDerivAt_id' _).log (by positivity)).const_mul kt) hne).log (by positivity)
  rw [hder.deriv]
  field_simp
  ring

/-- For a regular polygonal cross-section with perimeter (π/th)·w·tan th and area (π/th)·w²·(tan th)/4, the squared perimeter divided by 4π times the area (the squared perimeter of the circle of equal area) is (tan th)/th. -/
theorem polygon_to_circle_squared_perimeter_ratio (w th : ℝ) (hw : 0 < w) (hth : 0 < th) (hne : 4 * π * (π / th) * w ^ 2 * tan th / 4 ≠ 0) :
    (π / th * w * tan th) ^ 2 / (4 * π * (π / th) * w ^ 2 * tan th / 4) = tan th / th := by
  field_simp

/-- Multiplying the crystallisation coefficient kc by fx multiplies the factor kl·kc/(kl + kc) in the growth speed by fx·(1 + kc/kl)/(1 + fx·kc/kl). -/
theorem speed_ratio_for_scaled_crystallisation_coefficient (kl kc fx : ℝ) (hkl : 0 < kl) (hkc : 0 < kc) (hfx : 0 < fx) :
    kl * fx * kc / (kl + fx * kc) / (kl * kc / (kl + kc)) = fx * (1 + kc / kl) / (1 + fx * kc / kl) := by
  field_simp

/-- At fixed ax and for Sx ≠ ax, the relative change of the factor Sx − ax in the growth speed per relative change of the supersaturation Sx is Sx/(Sx − ax). -/
theorem sensitivity_of_growth_speed_to_supersaturation (Sx ax : ℝ) (hSx : 0 < Sx) (hax : 0 < ax) (hne : Sx - ax ≠ 0) :
    Sx * deriv (fun Sx ↦ Sx - ax) Sx / (Sx - ax) = Sx / (Sx - ax) := by
  have hder : HasDerivAt (fun Sx ↦ Sx - ax) _ Sx :=
    (hasDerivAt_id' _).sub_const ax
  rw [hder.deriv]
  ring

end CriticalDiameterAndGrowthSpeedOf
